import Mathlib

/-!
# Dispersion coefficients of two one-electron atoms with spin–orbit coupling

Two non-overlapping atoms lie a distance R apart along z. Each has one valence electron with spin sᵢ, an s level at zero energy and a p shell at energy Ds, split by the spin–orbit term xs·(l·s). The p levels are eo = Ds − xs (j = 1/2) and eth = Ds + xs/2 (j = 3/2), and et = xs/Ds. In atomic units, with s–p transition dipole d, the electric dipole–dipole interaction gives in second order the energy −[C₆ + Γ(s₁·s₂ + Q)]/R⁶, where Q = s₁·s₂ − 3s₁z s₂z, C₆ = 6d⁴A and Γ = 2d⁴B. The coefficients, taken as given here, are

A = 2/(9·eth) + 4/(9(eo + eth)) + 1/(18·eo),
B = (4/9)[1/(2·eth) − 2/(eo + eth) + 1/(2·eo)].

Bsym stands for the closed form xs²/(2·eo·eth·(eo + eth)). The theorems are algebraic identities for these coefficients, with Ds > 0 and nonzero denominators.
-/

open Real

namespace DispersionCoefficientsOfTwoOneElectron

/-- For xs > 0 and p levels eo = Ds − xs and eth = Ds + xs/2, the coefficient B, which is 4/9 times a second difference of inverse pair excitation energies, equals xs²/(2·eo·eth·(eo + eth)). -/
theorem spin_dependent_coefficient_closed_form (Ds xs eo eth Bsym : ℝ) (hDs : 0 < Ds) (hxs : 0 < xs)
    (hne : 2 * eo * eth * (eo + eth) ≠ 0) (hne1 : eo + eth ≠ 0) (hne2 : 2 * eo ≠ 0)
    (eeo : eo = Ds - xs) (eeth : eth = Ds + xs / 2)
    (eBsym : Bsym = xs ^ 2 / (2 * eo * eth * (eo + eth))) :
    4 / 9 * (1 / (2 * eth) - 2 / (eo + eth) + 1 / (2 * eo)) = Bsym := by
  subst eBsym eeth eeo
  grind

/-- At zero spin–orbit coupling, xs = 0, the expression 6A = C₆/d⁴ equals 3/Ds. -/
theorem c6_coefficient_at_zero_spin_orbit_coupling (Ds : ℝ) (hDs : 0 < Ds) (hne : 9 * (Ds + 0 / 2) ≠ 0)
    (hne1 : 9 * (Ds - 0 + (Ds + 0 / 2)) ≠ 0) (hne2 : 18 * (Ds - 0) ≠ 0) :
    6 * (2 / (9 * (Ds + 0 / 2)) + 4 / (9 * (Ds - 0 + (Ds + 0 / 2))) + 1 / (18 * (Ds - 0))) = 3 / Ds := by
  ring

/-- With xs = et·Ds and et > 0, the closed form of 2B = Γ/d⁴ equals 3/Ds times et²/[6(1 − et)(1 + et/2)(1 − et/4)]. -/
theorem gamma_coefficient_in_terms_of_spin_orbit_ratio (Ds et : ℝ) (hDs : 0 < Ds) (het : 0 < et)
    (hne : 2 * (Ds - et * Ds) * (Ds + et * Ds / 2) * (Ds - et * Ds + (Ds + et * Ds / 2)) ≠ 0)
    (hne1 : 6 * (1 - et) * (1 + et / 2) * (1 - et / 4) ≠ 0) :
    2 * ((et * Ds) ^ 2 / (2 * (Ds - et * Ds) * (Ds + et * Ds / 2) * (Ds - et * Ds + (Ds + et * Ds / 2)))) = 3 / Ds * et ^ 2 / (6 * (1 - et) * (1 + et / 2) * (1 - et / 4)) := by
  field_simp
  ring

end DispersionCoefficientsOfTwoOneElectron
